import Mathlib

/-!
# One-loop renormalisation of n-component moments with long-range coupling

Moments with n components in d dimensions couple as 1/distance^(d+s), 0<s<2. Their field φ has kernel q^s and potential rφ²/2+u(φ²)²; ep=2s−d. The momentum cutoff is 1, z is the square of a uniform slow field, and l is the logarithm of the length rescaling factor. With R the running r, and g the running u times K=(unit-sphere area)/(2π)^d, the one-loop flow is taken as

dR/dl = sR + 4(n+2)g/(1+R),
dg/dl = ep·g − 4(n+8)g²/(1+R)².

The fixed-point values of R and g are rs and gs. For ep=0, neglecting R, gg is the starting value of g, D=1+4(n+8)·gg·l, and gl=gg/D. For the monolayer specifically (d=2, s=1, so ep=0), the flow stops when the distance from criticality, initially δ₀, reaches 1. The leading-order premises for this case are ln δ₀=−l+[(n+2)/(n+8)]·ln D and susceptibility χ∝e^l.
-/

open Real

namespace OneLoopRenormalisationOfNComponent

/-- For positive n, u and r, the momentum shell's contribution to the potential per K·dl is [ln(1+r+12uz) + (n−1)·ln(1+r+4uz)]/2. Its derivative with respect to the squared field z at z = 0 is half of 4(n+2)u/(1+r). -/
theorem shell_potential_slope_in_squared_field (n u r : ℝ) (hn : 0 < n) (hu : 0 < u) (hr : 0 < r) :
    deriv (fun z ↦ (log (1 + r + 12 * u * z) + (n - 1) * log (1 + r + 4 * u * z)) / 2) 0 = 4 * (n + 2) * u / (1 + r) / 2 := by
  have hder : HasDerivAt (fun z ↦ (log (1 + r + 12 * u * z) + (n - 1) * log (1 + r + 4 * u * z)) / 2) _ 0 :=
    (((((hasDerivAt_id' _).const_mul (12 * u)).const_add (1 + r)).log (by positivity)).fun_add (((((hasDerivAt_id' _).const_mul (4 * u)).const_add (1 + r)).log (by positivity)).const_mul (n - 1))).div_const 2
  rw [hder.deriv]
  ring

/-- For ep > 0, the values rs = −(n+2)·ep/[(n+8)s + (n+2)·ep] and gs = ep·(1+rs)²/[4(n+8)] satisfy 4(n+2)·gs/(1+rs) = −s·rs, which is the condition dR/dl = 0 of the one-loop flow. -/
theorem fixed_point_values_make_quadratic_coupling_stationary (s n ep rs gs : ℝ) (hs : 0 < s) (hn : 0 < n) (hep : 0 < ep) (hne : 1 + rs ≠ 0)
    (ers : rs = (-(n + 2)) * ep / ((n + 8) * s + (n + 2) * ep))
    (egs : gs = ep * (1 + rs) ^ 2 / (4 * (n + 8))) :
    4 * (n + 2) * gs / (1 + rs) = (-s) * rs := by
  subst egs ers
  field_simp
  ring

/-- At fixed s and n, the fixed-point value rs = −(n+2)·ep/[(n+8)s + (n+2)·ep] has derivative −(n+2)/[(n+8)s] with respect to ep at ep = 0. -/
theorem fixed_point_quadratic_coupling_slope_at_zero_ep (s n : ℝ) (hs : 0 < s) (hn : 0 < n) (hne : (n + 8) * s + (n + 2) * 0 ≠ 0) :
    deriv (fun ep ↦ (-(n + 2)) * ep / ((n + 8) * s + (n + 2) * ep)) 0 = (-(n + 2)) / ((n + 8) * s) := by
  have hder : HasDerivAt (fun ep ↦ (-(n + 2)) * ep / ((n + 8) * s + (n + 2) * ep)) _ 0 :=
    ((hasDerivAt_id' _).const_mul (-(n + 2))).fun_div (((hasDerivAt_id' _).const_mul (n + 2)).const_add ((n + 8) * s)) (by positivity)
  rw [hder.deriv]
  field_simp
  ring

/-- For positive gg and l, the coupling gl = gg/[1 + 4(n+8)·gg·l] has derivative −4(n+8)·gl² with respect to l, so it obeys the leading-order flow equation at ep = 0. -/
theorem running_coupling_solves_marginal_flow (n gg l D gl : ℝ) (hn : 0 < n) (hgg : 0 < gg) (hl : 0 < l)
    (eD : D = 1 + 4 * (n + 8) * gg * l) (egl : gl = gg / D) :
    deriv (fun l ↦ gg / (1 + 4 * (n + 8) * gg * l)) l = (-4) * (n + 8) * gl ^ 2 := by
  subst egl eD
  have hder : HasDerivAt (fun l ↦ gg / (1 + 4 * (n + 8) * gg * l)) _ l :=
    (hasDerivAt_const _ gg).fun_div (((hasDerivAt_id' _).const_mul (4 * (n + 8) * gg)).const_add 1) (by positivity)
  rw [hder.deriv]
  field_simp
  ring

/-- For the monolayer (d = 2, s = 1), with ln δ₀ = −l + [(n+2)/(n+8)]·ln D, the quantity −1/(d ln δ₀/dl) equals 1/[1 − 4(n+2)·gl], provided both denominators are non-zero. Under the premise χ ∝ e^l, this quantity is the effective susceptibility exponent −d ln χ/d ln δ₀. -/
theorem monolayer_effective_susceptibility_exponent (n gg l D gl : ℝ) (hn : 0 < n) (hgg : 0 < gg) (hl : 0 < l)
    (hne : deriv (fun l ↦ (-l) + (n + 2) / (n + 8) * log (1 + 4 * (n + 8) * gg * l)) l ≠ 0)
    (hne1 : 1 - 4 * (n + 2) * gl ≠ 0) (eD : D = 1 + 4 * (n + 8) * gg * l) (egl : gl = gg / D) :
    (-1) / deriv (fun l ↦ (-l) + (n + 2) / (n + 8) * log (1 + 4 * (n + 8) * gg * l)) l = 1 / (1 - 4 * (n + 2) * gl) := by
  subst egl eD
  have hder : HasDerivAt (fun l ↦ (-l) + (n + 2) / (n + 8) * log (1 + 4 * (n + 8) * gg * l)) _ l :=
    (hasDerivAt_id' _).fun_neg.fun_add (((((hasDerivAt_id' _).const_mul (4 * (n + 8) * gg)).const_add 1).log (by positivity)).const_mul ((n + 2) / (n + 8)))
  rw [hder.deriv]
  grind

end OneLoopRenormalisationOfNComponent
